import Mathlib

/-!
# Boundary conditions for hyperbolic interstitial profiles in a silicon film

A boron-rich layer at depth hs in a silicon film of thickness Ws emits interstitials, which diffuse with constant diffusivity Ds and have no bulk sinks. The variable x is the depth. The interstitials recombine at the surface x = 0 with velocity Ds/Ls, where Ls is the surface recombination length, and are reflected at x = Ws. Their excess concentration u therefore obeys Ls·∂u/∂x = u at x = 0 and ∂u/∂x = 0 at x = Ws.

The theorems check one condition each for two profiles, with k an arbitrary inverse length:

upper profile (surface side): (sinh(k·x) + k·Ls·cosh(k·x))·cosh(k·(Ws − hs))/N,

lower profile (back side): (sinh(k·hs) + k·Ls·cosh(k·hs))·cosh(k·(Ws − x))/N.

Here N abbreviates Ds·k·(cosh(k·Ws) + k·Ls·sinh(k·Ws)). The parameters hs, Ls, Ws, Ds and k are all positive.
-/

open Real

namespace BoundaryConditionsForHyperbolicInterstitialProfiles

/-- At the surface x = 0, the recombination length Ls times the depth derivative of the upper profile equals the value of that profile. -/
theorem upper_profile_satisfies_surface_recombination_condition (hs Ls Ws Ds k : ℝ) (hhs : 0 < hs) (hLs : 0 < Ls) (hWs : 0 < Ws) (hDs : 0 < Ds)
    (hk : 0 < k) :
    Ls * deriv (fun x ↦ (sinh (k * x) + k * Ls * cosh (k * x)) * cosh (k * (Ws - hs)) / (Ds * k * (cosh (k * Ws) + k * Ls * sinh (k * Ws)))) 0 = (sinh (k * 0) + k * Ls * cosh (k * 0)) * cosh (k * (Ws - hs)) / (Ds * k * (cosh (k * Ws) + k * Ls * sinh (k * Ws))) := by
  have hder : HasDerivAt (fun x ↦ (sinh (k * x) + k * Ls * cosh (k * x)) * cosh (k * (Ws - hs)) / (Ds * k * (cosh (k * Ws) + k * Ls * sinh (k * Ws)))) _ 0 :=
    ((((hasDerivAt_id' _).const_mul k).sinh.fun_add (((hasDerivAt_id' _).const_mul k).cosh.const_mul (k * Ls))).mul_const (cosh (k * (Ws - hs)))).div_const (Ds * k * (cosh (k * Ws) + k * Ls * sinh (k * Ws)))
  rw [hder.deriv]
  simp
  ring

/-- At the back of the film, x = Ws, the depth derivative of the lower profile vanishes. -/
theorem lower_profile_satisfies_reflecting_condition (hs Ls Ws Ds k : ℝ) (hhs : 0 < hs) (hLs : 0 < Ls) (hWs : 0 < Ws) (hDs : 0 < Ds)
    (hk : 0 < k) :
    deriv (fun x ↦ (sinh (k * hs) + k * Ls * cosh (k * hs)) * cosh (k * (Ws - x)) / (Ds * k * (cosh (k * Ws) + k * Ls * sinh (k * Ws)))) Ws = 0 := by
  have hder : HasDerivAt (fun x ↦ (sinh (k * hs) + k * Ls * cosh (k * hs)) * cosh (k * (Ws - x)) / (Ds * k * (cosh (k * Ws) + k * Ls * sinh (k * Ws)))) _ Ws :=
    ((((hasDerivAt_id' _).const_sub Ws).const_mul k).cosh.const_mul (sinh (k * hs) + k * Ls * cosh (k * hs))).div_const (Ds * k * (cosh (k * Ws) + k * Ls * sinh (k * Ws)))
  rw [hder.deriv]
  norm_num

end BoundaryConditionsForHyperbolicInterstitialProfiles
